import Mathlib

/-!
# Laser-grown tungsten dots: deposition flux and inferred rate constant and diffusivity

A hemispherical tungsten dot grows under a laser from WF₆ in excess H₂ on an inert, impermeable, flat substrate. The gas is static and isothermal, diffusion is quasi-steady, and each WF₆ consumed in a first-order surface reaction leaves one W atom.

Here a is the dot radius, d the constant WF₆ diffusivity, k the surface rate constant and n the WF₆ density far away. At distance r from the dot's centre the density is taken as n − (n − nₛ)a/r, with surface density nₛ = n/(1 + ka/d). The model's deposition rate per unit area is flux = kn/(1 + ka/d).

Two dots with radii A and B have measured fluxes f and g, respectively. Since the reciprocal flux is linear in the radius, they give the inferred rate constant kk = (B − A)/(n(B/f − A/g)) and diffusivity dd = (B − A)/(n(1/g − 1/f)).
-/

open Real

namespace LaserGrownTungstenDotsDepositionFlux

/-- The diffusivity times the radial derivative of the WF₆ density profile at the dot surface r = a equals the deposition flux kn/(1 + ka/d). -/
theorem diffusive_supply_eq_deposition_flux (a d k n flux : ℝ) (ha : 0 < a) (hd : 0 < d) (hk : 0 < k) (hn : 0 < n)
    (eflux : flux = k * n / (1 + k * a / d)) :
    d * deriv (fun r ↦ n - (n - n / (1 + k * a / d)) * a / r) a = flux := by
  subst eflux
  have hder : HasDerivAt (fun r ↦ n - (n - n / (1 + k * a / d)) * a / r) _ a :=
    ((hasDerivAt_const _ ((n - n / (1 + k * a / d)) * a)).fun_div (hasDerivAt_id' _) (by positivity)).const_sub n
  rw [hder.deriv]
  field_simp
  ring

/-- The surface rate constant times the value of the WF₆ density profile at r = a equals the deposition flux kn/(1 + ka/d). -/
theorem surface_consumption_eq_deposition_flux (a d k n flux : ℝ) (ha : 0 < a) (hd : 0 < d) (hk : 0 < k) (hn : 0 < n)
    (eflux : flux = k * n / (1 + k * a / d)) :
    k * (n - (n - n / (1 + k * a / d)) * a / a) = flux := by
  subst eflux
  field_simp
  ring

/-- At fixed radii and measured fluxes, the inferred rate constant kk, assumed nonzero, has logarithmic derivative (n/kk) ∂kk/∂n = −1 with respect to the far-field WF₆ density n. -/
theorem inferred_rate_constant_log_derivative_in_density_eq_neg_one (n f g A B kk : ℝ) (hn : 0 < n) (hf : 0 < f) (hg : 0 < g) (hA : 0 < A) (hB : 0 < B)
    (hne : n * (B / f - A / g) ≠ 0) (hne1 : kk ≠ 0)
    (ekk : kk = (B - A) / (n * (B / f - A / g))) :
    n * deriv (fun n ↦ (B - A) / (n * (B / f - A / g))) n / kk = -1 := by
  subst ekk
  have hder : HasDerivAt (fun n ↦ (B - A) / (n * (B / f - A / g))) _ n :=
    (hasDerivAt_const _ (B - A)).fun_div ((hasDerivAt_id' _).mul_const (B / f - A / g)) hne
  rw [hder.deriv]
  grind

/-- At fixed radii and measured fluxes, the inferred diffusivity dd, assumed nonzero, has logarithmic derivative (n/dd) ∂dd/∂n = −1 with respect to the far-field WF₆ density n. -/
theorem inferred_diffusivity_log_derivative_in_density_eq_neg_one (n f g A B dd : ℝ) (hn : 0 < n) (hf : 0 < f) (hg : 0 < g) (hA : 0 < A) (hB : 0 < B)
    (hne : n * (1 / g - 1 / f) ≠ 0) (hne1 : dd ≠ 0)
    (edd : dd = (B - A) / (n * (1 / g - 1 / f))) :
    n * deriv (fun n ↦ (B - A) / (n * (1 / g - 1 / f))) n / dd = -1 := by
  subst edd
  have hder : HasDerivAt (fun n ↦ (B - A) / (n * (1 / g - 1 / f))) _ n :=
    (hasDerivAt_const _ (B - A)).fun_div ((hasDerivAt_id' _).mul_const (1 / g - 1 / f)) hne
  rw [hder.deriv]
  grind

end LaserGrownTungstenDotsDepositionFlux
